import Mathlib

/-!
# Dose-rate sensitivity of a passivation oxide: steady state and transients of the bimolecular model

In irradiated SiO₂, electron–hole pairs are generated uniformly at the rate G = gR, where R is the dose rate. Both carriers have density n, escape with time constant τ and recombine at the rate kn², so dn/dt = G − n/τ − kn², with g, τ and k constant.

In the theorems, ks is k, ts is τ, ns is the steady density under irradiation, and nv is an instantaneous density n. The reduced dose rate is x = R/R_c = kGτ², with R_c = 1/(gkτ²). Both fx and p denote the steady escaping fraction ns/(τG). After the beam is switched off, ninv is 1/n and ydec is n/ns. The variable t is the time since switch-off: ordinary time in the theorem with ninv, and time in units of τ in the theorem with ydec.
-/

open Real

namespace DoseRateSensitivityOfAPassivation

/-- For a positive reduced dose rate x, the escaping fraction fx = 2/(1 + √(1 + 4x)) satisfies the steady carrier balance fx + x·fx² = 1. -/
theorem escaping_fraction_solves_steady_balance (x fx : ℝ) (hx : 0 < x) (efx : fx = 2 / (1 + √(1 + 4 * x))) :
    fx + x * fx ^ 2 = 1 := by
  subst efx
  grind

/-- The negative logarithmic slope of the escaping fraction with respect to the reduced dose rate, −(x/fx)·dfx/dx, equals (1 − fx)/(2 − fx). -/
theorem escaping_fraction_logarithmic_slope (x fx : ℝ) (hx : 0 < x) (hne : 2 - fx ≠ 0) (efx : fx = 2 / (1 + √(1 + 4 * x))) :
    (-x) * deriv (fun x ↦ 2 / (1 + √(1 + 4 * x))) x / fx = (1 - fx) / (2 - fx) := by
  subst efx
  have hder : HasDerivAt (fun x ↦ 2 / (1 + √(1 + 4 * x))) _ x :=
    (hasDerivAt_const _ 2).fun_div (((((hasDerivAt_id' _).const_mul 4).const_add 1).sqrt (by positivity)).const_add 1) (by positivity)
  rw [hder.deriv]
  grind

/-- The product x·fx, which is the steady ratio k·τ·ns of recombination to escape, equals (1 − fx)/fx. -/
theorem steady_recombination_to_escape_ratio (x fx : ℝ) (hx : 0 < x) (efx : fx = 2 / (1 + √(1 + 4 * x))) :
    x * fx = (1 - fx) / fx := by
  subst efx
  grind

/-- The density n = 1/ninv, with ninv = (1/ns + kτ)·exp(t/τ) − kτ, satisfies the carrier balance without generation, dn/dt = −n/τ − kn², for t > 0. -/
theorem density_decay_solves_beam_off_balance (t ks ts ns ninv : ℝ) (ht : 0 < t) (hks : 0 < ks) (hts : 0 < ts) (hns : 0 < ns)
    (hne : (1 / ns + ks * ts) * exp (t / ts) - ks * ts ≠ 0) (hne1 : ninv ≠ 0)
    (eninv : ninv = (1 / ns + ks * ts) * exp (t / ts) - ks * ts) :
    deriv (fun t ↦ 1 / ((1 / ns + ks * ts) * exp (t / ts) - ks * ts)) t = (-(1 / ninv)) / ts - ks * (1 / ninv) ^ 2 := by
  subst eninv
  have hder : HasDerivAt (fun t ↦ 1 / ((1 / ns + ks * ts) * exp (t / ts) - ks * ts)) _ t :=
    (hasDerivAt_const _ 1).fun_div ((((hasDerivAt_id' _).div_const ts).exp.const_mul (1 / ns + ks * ts)).sub_const (ks * ts)) hne
  rw [hder.deriv]
  field_simp
  ring

/-- With t > 0 measured in units of τ, the normalised density ydec = p/(exp(t) − 1 + p) satisfies the dimensionless beam-off balance d(ydec)/dt = −ydec − ((1 − p)/p)·ydec². -/
theorem normalised_decay_solves_beam_off_balance (p t ydec : ℝ) (hp : 0 < p) (ht : 0 < t) (hne : exp t - 1 + p ≠ 0)
    (eydec : ydec = p / (exp t - 1 + p)) :
    deriv (fun t ↦ p / (exp t - 1 + p)) t = (-ydec) - (1 - p) / p * ydec ^ 2 := by
  subst eydec
  have hder : HasDerivAt (fun t ↦ p / (exp t - 1 + p)) _ t :=
    (hasDerivAt_const _ p).fun_div (((hasDerivAt_id' _).exp.sub_const 1).add_const p) hne
  rw [hder.deriv]
  field_simp
  ring

/-- With the generation rate written as G = ns/τ + k·ns², the expression −(G − nv/τ − k·nv²) for the rate of change of the deficit ns − nv factorises as −(ns − nv)·(1/τ + k·(ns + nv)). -/
theorem density_deficit_rate_factorises (ks ts ns nv : ℝ) (hks : 0 < ks) (hts : 0 < ts) (hns : 0 < ns) (hnv : 0 < nv) :
    -(ns / ts + ks * ns ^ 2 - nv / ts - ks * nv ^ 2) = (-(ns - nv)) * (1 / ts + ks * (ns + nv)) := by
  ring

end DoseRateSensitivityOfAPassivation
